import Mathlib

/-!
# Singlet yield of triplet fusion in an organic emitter

In an organic emitter, triplet excitons with independent, unpolarised spins meet in pairs. A pair with total spin 0 can react to give one singlet exciton, using up both triplets. A pair with total spin 1 can react to return one triplet and no singlet. Pairs with total spin 2 separate unchanged. pS and pT are the probabilities that a pair with total spin 0 or 1, respectively, reacts before it separates, and r is pT/pS. Among the events that change the number of triplets, a is the fraction that produce a singlet, and w is the fraction that are decays of a single triplet without light. Counting triplets used and singlets made gives a/(1 + a) singlets per triplet supplied. fr is this yield in the presence of decay, written in terms of r and w.
-/

open Real

namespace SingletYieldOfTripletFusionIn

/-- If a fraction a = pS/(pS + 3pT) of the fusion reactions produce a singlet, the yield a/(1 + a) of singlets per triplet equals pS/(2pS + 3pT). -/
theorem singlet_yield_from_reaction_probabilities (pS pT : ℝ) (hpS : 0 < pS) (hpT : 0 < pT) :
    pS / (pS + 3 * pT) / (1 + pS / (pS + 3 * pT)) = pS / (2 * pS + 3 * pT) := by
  field_simp
  ring

/-- If a fraction w of the events are decays of single triplets and a = (1 − w)/(1 + 3r), the yield a/(1 + a) of singlets per triplet equals (1 − w)/(2 − w + 3r). -/
theorem singlet_yield_with_triplet_decay (r w fr : ℝ) (hr : 0 < r) (hw : 0 < w) (hne : 2 - w + 3 * r ≠ 0)
    (hne1 : 1 + (1 - w) / (1 + 3 * r) ≠ 0) (efr : fr = (1 - w) / (2 - w + 3 * r)) :
    (1 - w) / (1 + 3 * r) / (1 + (1 - w) / (1 + 3 * r)) = fr := by
  subst efr
  grind

/-- The derivative of the singlet yield a/(1 + a) with respect to the fraction a of singlet-producing events is 1/(1 + a)², for positive a. -/
theorem deriv_singlet_yield_wrt_singlet_fraction (a : ℝ) (ha : 0 < a) :
    deriv (fun a ↦ a / (1 + a)) a = 1 / (1 + a) ^ 2 := by
  have hder : HasDerivAt (fun a ↦ a / (1 + a)) _ a :=
    (hasDerivAt_id' _).fun_div ((hasDerivAt_id' _).const_add 1) (by positivity)
  rw [hder.deriv]
  ring

end SingletYieldOfTripletFusionIn
